import Mathlib

/-!
# Quartic Landau coefficients of a spin-½ Heisenberg ferromagnet in the constant-coupling approximation

Spins ½ with z nearest neighbours interact through H = −2JΣSᵢ·Sₖ (J > 0, each bond counted once); m is the mean spin along the magnetisation axis. Put a = 1+exp(−2J/k_BT) and D = a+2. The following results are taken as premises.

A pair's free energy divided by k_BT is
φ = φ₀ + Dm² + (D²/a)δ² − D²m²δ + (D³/6)m⁴ + O(m⁶),
where φ₀ is constant and δ is the average probability of the up-up and down-down states minus 1/D. Its minimum lies at δ = am²/2 to leading order.

In the constant-coupling approximation, the free energy per site divided by k_BT is (z/2)φ + (z−1)σ₁, where σ₁ = ln2 − 2m² − (4/3)m⁴ + O(m⁶) is the single-spin entropy in units of k_B. For z > 4, D takes the value Dc = 4(z−1)/z at the Curie temperature.
-/

open Real

namespace QuarticLandauCoefficientsOfASpin

/-- For a > 0 and D = a+2, the three m⁴ contributions to the pair free energy φ at δ = am²/2 have coefficients that sum to D²(6−D)/12. -/
theorem pair_free_energy_quartic_coefficient (a : ℝ) (ha : 0 < a) :
    (a + 2) ^ 2 / a * (a / 2) ^ 2 - (a + 2) ^ 2 * a / 2 + (a + 2) ^ 3 / 6 = (a + 2) ^ 2 * (6 - (a + 2)) / 12 := by
  field_simp
  ring

/-- For z > 0 and Dc = 4(z−1)/z, the expression z·Dc²(6−Dc)/24 − 4(z−1)/3 equals 4(z−1)(z−2)/(3z²). For z > 4 this is the m⁴ coefficient of the constant-coupling free energy per site, divided by k_BT, at the Curie temperature. -/
theorem constant_coupling_quartic_coefficient_at_curie_point (z Dc : ℝ) (hz : 0 < z) (eDc : Dc = 4 * (z - 1) / z) :
    z * Dc ^ 2 * (6 - Dc) / 24 - 4 * (z - 1) / 3 = 4 * (z - 1) * (z - 2) / (3 * z ^ 2) := by
  subst eDc
  field_simp
  ring

end QuarticLandauCoefficientsOfASpin
